import Mathlib

/-!
# Current-assisted intermetallic growth: copper flux and the critical voiding speed

An intermetallic layer grows from a Cu pad into Sn while voiding removes thickness at constant speed u. Cu is the sole mobile species, with diffusivity Ds, electromigration drift velocity vs (toward Sn), and fixed concentrations c1 (pad side) and c2 (Sn side). Jflux is its quasi-steady flux, cprof its concentration at distance x from the pad, and hs the layer thickness (in the last theorem, at full conversion).

To first order in drift, the thickness h obeys dh/dt = ks/h + gs·u, where ks is the growth coefficient and gs the ratio of added growth speed to voiding speed. The joint fails at void thickness ds. Conversion and failure coincide when s = gs·u·hs/ks and ε = gs·ds/hs satisfy 1 − ln(1+s)/s = ε. The truncated solution s ≈ 2ε + 8ε²/3 is taken as given; up is the critical voiding speed to first order in ε.
-/

open Real

namespace CurrentAssistedIntermetallicGrowthCopperFlux

/-- With the flux J = vs·(c1·exp(vs·hs/Ds) − c2)/(exp(vs·hs/Ds) − 1), the concentration profile J/vs + (c1 − J/vs)·exp(vs·x/Ds) takes the value c2 at the Sn side, x = hs. -/
theorem concentration_profile_meets_tin_side_value (hs Ds vs c1 c2 : ℝ) (hhs : 0 < hs) (hDs : 0 < Ds) (hvs : 0 < vs) (hc1 : 0 < c1)
    (hc2 : 0 < c2) (hne : exp (vs * hs / Ds) - 1 ≠ 0) :
    vs * (c1 * exp (vs * hs / Ds) - c2) / (exp (vs * hs / Ds) - 1) / vs + (c1 - vs * (c1 * exp (vs * hs / Ds) - c2) / (exp (vs * hs / Ds) - 1) / vs) * exp (vs * hs / Ds) = c2 := by
  field_simp
  ring

/-- For the profile c(x) = Jflux/vs + (c1 − Jflux/vs)·exp(vs·x/Ds), with Jflux = vs·(c1·exp(vs·hs/Ds) − c2)/(exp(vs·hs/Ds) − 1), the diffusion flux −Ds·dc/dx and the drift flux vs·c add up to Jflux at every x > 0. -/
theorem concentration_profile_carries_constant_flux (x hs Ds vs c1 c2 Jflux cprof : ℝ) (hx : 0 < x) (hhs : 0 < hs) (hDs : 0 < Ds)
    (hvs : 0 < vs) (hc1 : 0 < c1) (hc2 : 0 < c2) (hne : exp (vs * hs / Ds) - 1 ≠ 0)
    (eJflux : Jflux = vs * (c1 * exp (vs * hs / Ds) - c2) / (exp (vs * hs / Ds) - 1))
    (ecprof : cprof = Jflux / vs + (c1 - Jflux / vs) * exp (vs * x / Ds)) :
    (-Ds) * deriv (fun x ↦ vs * (c1 * exp (vs * hs / Ds) - c2) / (exp (vs * hs / Ds) - 1) / vs + (c1 - vs * (c1 * exp (vs * hs / Ds) - c2) / (exp (vs * hs / Ds) - 1) / vs) * exp (vs * x / Ds)) x + vs * cprof = Jflux := by
  subst ecprof eJflux
  have hder : HasDerivAt (fun x ↦ vs * (c1 * exp (vs * hs / Ds) - c2) / (exp (vs * hs / Ds) - 1) / vs + (c1 - vs * (c1 * exp (vs * hs / Ds) - c2) / (exp (vs * hs / Ds) - 1) / vs) * exp (vs * x / Ds)) _ x :=
    ((((hasDerivAt_id' _).const_mul vs).div_const Ds).exp.const_mul (c1 - vs * (c1 * exp (vs * hs / Ds) - c2) / (exp (vs * hs / Ds) - 1) / vs)).const_add (vs * (c1 * exp (vs * hs / Ds) - c2) / (exp (vs * hs / Ds) - 1) / vs)
  rw [hder.deriv]
  field_simp
  ring

/-- Inserting s = 2ε + 8ε²/3, with ε = gs·ds/hs, into the voiding speed u = ks·s/(gs·hs) gives up = (2·ks·ds/hs²)·(1 + 4·gs·ds/(3·hs)). -/
theorem critical_voiding_speed_from_truncated_solution (hs ks gs ds up : ℝ) (hhs : 0 < hs) (hks : 0 < ks) (hgs : 0 < gs) (hds : 0 < ds)
    (eup : up = 2 * ks * ds / hs ^ 2 * (1 + 4 * gs * ds / (3 * hs))) :
    ks * (2 * (gs * ds / hs) + 8 * (gs * ds / hs) ^ 2 / 3) / (gs * hs) = up := by
  subst eup
  field_simp
  ring

end CurrentAssistedIntermetallicGrowthCopperFlux
